import Mathlib

/-!
# Upwind differences for carrier density and flux

Carriers in one dimension are isothermal and nondegenerate, with no field and no friction, and their equations are linearised about zero drift. The characteristic variables u·n + j and u·n − j, with n the carrier density and j the particle flux, travel at velocities +u and −u, where u > 0 is the isothermal speed √(k_B·T/m). On a uniform mesh of spacing w > 0, nl, n0, nr are the densities and jl, j0, jr the fluxes in the left neighbour, the cell itself and the right neighbour. The premises give the rates of change per unit time in the middle cell by first-order upwind differences: ratep for u·n + j, taken with the left neighbour, and ratem for u·n − j, taken with the right neighbour.
-/

open Real

namespace UpwindDifferencesForCarrierDensityAnd

/-- The density rate recombined from the two upwind rates is minus the central difference quotient of the flux, plus u/(2w) times the second difference of the density. -/
theorem upwind_density_rate_eq_central_flux_difference_add_density_diffusion (u w nl n0 nr jl j0 jr ratem ratep : ℝ) (hu : 0 < u) (hw : 0 < w)
    (eratem : ratem = u * (u * nr - jr - (u * n0 - j0)) / w)
    (eratep : ratep = (-u) * (u * n0 + j0 - (u * nl + jl)) / w) :
    (ratep + ratem) / (2 * u) = (-(jr - jl)) / (2 * w) + u * (nr - 2 * n0 + nl) / (2 * w) := by
  subst eratep eratem
  field_simp
  ring

/-- The flux rate recombined from the two upwind rates is −u² times the central difference quotient of the density, plus u/(2w) times the second difference of the flux. -/
theorem upwind_flux_rate_eq_central_density_difference_add_flux_diffusion (u w nl n0 nr jl j0 jr ratem ratep : ℝ) (hu : 0 < u) (hw : 0 < w)
    (eratem : ratem = u * (u * nr - jr - (u * n0 - j0)) / w)
    (eratep : ratep = (-u) * (u * n0 + j0 - (u * nl + jl)) / w) :
    (ratep - ratem) / 2 = (-u ^ 2) * (nr - nl) / (2 * w) + u * (jr - 2 * j0 + jl) / (2 * w) := by
  subst eratep eratem
  ring

end UpwindDifferencesForCarrierDensityAnd
